import Mathlib

/-!
# Two electrons on a sphere: partial-wave increments of the second-order correlation energy

Two electrons of mass μmₑ move on a sphere of radius R and repel by the Coulomb interaction along the chord between them, screened by a dielectric constant ε. Energies are in units of E* = Eₕμ/ε², and ρ = Rμ/(a₀ε), with Eₕ the hartree and a₀ the Bohr radius. For small ρ the repulsion is a perturbation on the singlet ground state. The partial wave with both electrons in angular momentum l couples to the constant wavefunction by 1/[ρ√(2l+1)] across a gap l(l+1)/ρ². It therefore contributes δₗ = −1/[l(l+1)(2l+1)] to the second-order correlation energy, independently of the radius. This expression is taken as given, and the theorems are algebraic identities for its magnitude −δₗ. Their only variable, l, is physically an integer l ≥ 1, but is treated as any positive real number.
-/

open Real

namespace TwoElectronsOnASpherePartial

/-- For l > 0, the magnitude 1/[l(l+1)(2l+1)] of the second-order increment equals 1/[2λ(λ² − 1/4)] with λ = l + 1/2, the latter denominator being assumed nonzero. -/
theorem increment_magnitude_in_half_shifted_angular_momentum (l : ℝ) (hl : 0 < l) (hne : 2 * (l + 1 / 2) * ((l + 1 / 2) ^ 2 - 1 / 4) ≠ 0) :
    1 / (l * (l + 1) * (2 * l + 1)) = 1 / (2 * (l + 1 / 2) * ((l + 1 / 2) ^ 2 - 1 / 4)) := by
  ring

/-- For l > 0, the magnitude of the second-order increment has the partial-fraction decomposition 1/l + 1/(l+1) − 4/(2l+1). -/
theorem increment_magnitude_partial_fractions (l : ℝ) (hl : 0 < l) :
    1 / (l * (l + 1) * (2 * l + 1)) = 1 / l + 1 / (l + 1) - 4 / (2 * l + 1) := by
  field_simp
  ring

/-- For l > 0, the magnitude of the second-order increment equals one quarter of the difference 1/l² − 1/(l+1)², multiplied by the factor 1 − 1/(2l+1)². -/
theorem increment_magnitude_factors_with_inverse_square_difference (l : ℝ) (hl : 0 < l) :
    1 / (l * (l + 1) * (2 * l + 1)) = 1 / 4 * (1 / l ^ 2 - 1 / (l + 1) ^ 2) * (1 - 1 / (2 * l + 1) ^ 2) := by
  field_simp
  ring

end TwoElectronsOnASpherePartial
